import Mathlib

/-!
# Derivative of the energy of a three-site H–O–H model with respect to the H–H distance

In a classical model of an H–O–H molecule, a and b are the O–H distances, r is the H–H distance and θ is the bond angle, with xc = cos θ = (a² + b² − r²)/(2ab). The energy is the sum of two bond terms and the bending energy (Ks/2)(cos θ − xz)². Here Ks is the bending constant and xz is the cosine of the equilibrium angle. Each bond term is written with fixed numerical constants, as −log(1 − (s − 1)²/49) for a bond of length s, and does not depend on r. When both bonds have the same length L, rz is the H–H distance at the equilibrium angle, so xz = 1 − rz²/(2L²). Derivatives are taken with respect to r at fixed bond lengths. All lengths and Ks are positive.
-/

open Real

namespace DerivativeOfTheEnergyOfA

/-- At fixed O–H distances a and b, the derivative of the energy with respect to the H–H distance r is −Ks·r·(xc − xz)/(ab), where xc is the cosine of the bond angle. -/
theorem energy_deriv_hh_distance_at_fixed_bond_lengths (r a b Ks xz xc : ℝ) (hr : 0 < r) (ha : 0 < a) (hb : 0 < b) (hKs : 0 < Ks)
    (exc : xc = (a ^ 2 + b ^ 2 - r ^ 2) / (2 * a * b)) :
    deriv (fun r ↦ (-log (1 - (a - 1) ^ 2 / 49)) - log (1 - (b - 1) ^ 2 / 49) + Ks / 2 * ((a ^ 2 + b ^ 2 - r ^ 2) / (2 * a * b) - xz) ^ 2) r = (-Ks) * r * (xc - xz) / (a * b) := by
  subst exc
  have hder : HasDerivAt (fun r ↦ (-log (1 - (a - 1) ^ 2 / 49)) - log (1 - (b - 1) ^ 2 / 49) + Ks / 2 * ((a ^ 2 + b ^ 2 - r ^ 2) / (2 * a * b) - xz) ^ 2) _ r :=
    (((((((hasDerivAt_id' _).fun_pow 2).const_sub (a ^ 2 + b ^ 2)).div_const (2 * a * b)).sub_const xz).fun_pow 2).const_mul (Ks / 2)).const_add ((-log (1 - (a - 1) ^ 2 / 49)) - log (1 - (b - 1) ^ 2 / 49))
  rw [hder.deriv]
  ring

/-- With both O–H distances fixed at L and the cosine of the equilibrium angle written as 1 − rz²/(2L²), the derivative of the energy with respect to the H–H distance r is Ks·r·(r² − rz²)/(2L⁴). -/
theorem energy_deriv_hh_distance_at_equal_bond_lengths (r L Ks rz : ℝ) (hr : 0 < r) (hL : 0 < L) (hKs : 0 < Ks) (hrz : 0 < rz) :
    deriv (fun r ↦ (-log (1 - (L - 1) ^ 2 / 49)) - log (1 - (L - 1) ^ 2 / 49) + Ks / 2 * ((L ^ 2 + L ^ 2 - r ^ 2) / (2 * L * L) - (1 - rz ^ 2 / (2 * L ^ 2))) ^ 2) r = Ks * r * (r ^ 2 - rz ^ 2) / (2 * L ^ 4) := by
  have hder : HasDerivAt (fun r ↦ (-log (1 - (L - 1) ^ 2 / 49)) - log (1 - (L - 1) ^ 2 / 49) + Ks / 2 * ((L ^ 2 + L ^ 2 - r ^ 2) / (2 * L * L) - (1 - rz ^ 2 / (2 * L ^ 2))) ^ 2) _ r :=
    (((((((hasDerivAt_id' _).fun_pow 2).const_sub (L ^ 2 + L ^ 2)).div_const (2 * L * L)).sub_const (1 - rz ^ 2 / (2 * L ^ 2))).fun_pow 2).const_mul (Ks / 2)).const_add ((-log (1 - (L - 1) ^ 2 / 49)) - log (1 - (L - 1) ^ 2 / 49))
  rw [hder.deriv]
  grind

end DerivativeOfTheEnergyOfA
